import Mathlib

/-!
# Electron tunnelling between metal grains under thermal voltage fluctuations

Metal grains are separated by thin insulating gaps, each a parallel-plate capacitor whose voltage fluctuates classically. Without voltage, the tunnelling barrier is a parabola that falls to the Fermi level at both faces. Transmission is taken as the WKB exponential.

The gap has width d, and x is the distance from the face where the electron starts, at the Fermi level of the side with higher electron energy. The barrier height at zero voltage is v, an energy. The voltage magnitude divided by the value at which the barrier vanishes is f. The transmission at zero voltage is exp(−b).

The temperature is t, and t1 is the capacitor's energy at the barrier-vanishing voltage, divided by Boltzmann's constant. Further, p = t1/t and t0 = t1/b. The factor g multiplies the gap width, with plate area, permittivity, v and electron mass fixed; this turns t1 into t1/g and t0 into t0/g².
-/

open Real

namespace ElectronTunnellingBetweenMetalGrainsUnder

/-- The parabolic barrier tilted by a voltage is again a parabola in x. Its maximum is v(1 − f)², at x = d(1 − f)/2. -/
theorem tilted_parabolic_barrier_eq_shifted_parabola (x f v d : ℝ) (hx : 0 < x) (hf : 0 < f) (hv : 0 < v) (hd : 0 < d) :
    4 * v * (x / d) * (1 - x / d) - 4 * v * f * x / d = v * (1 - f) ^ 2 - 4 * v / d ^ 2 * (x - d * (1 - f) / 2) ^ 2 := by
  field_simp
  ring

/-- The sum of the fluctuation term p·f² and the tunnelling term b(1 − f)² is a square term centred at f = b/(b + p) plus the constant b·p/(b + p). -/
theorem fluctuation_plus_tunnelling_exponent_complete_square (f b p : ℝ) (hf : 0 < f) (hb : 0 < b) (hp : 0 < p) :
    p * f ^ 2 + b * (1 - f) ^ 2 = (b + p) * (f - b / (b + p)) ^ 2 + b * p / (b + p) := by
  field_simp
  ring

/-- For a conductance proportional to exp(−t1/(t + t0)), the activation energy divided by Boltzmann's constant, which is t² times the derivative of the exponent with respect to t, equals t1·(t/(t + t0))². -/
theorem activation_temperature_of_exponential_conductance_law (t t1 t0 : ℝ) (ht : 0 < t) (ht1 : 0 < t1) (ht0 : 0 < t0) :
    t ^ 2 * deriv (fun t ↦ (-t1) / (t + t0)) t = t1 * (t / (t + t0)) ^ 2 := by
  have hder : HasDerivAt (fun t ↦ (-t1) / (t + t0)) _ t :=
    (hasDerivAt_const _ (-t1)).fun_div ((hasDerivAt_id' _).add_const t0) (by positivity)
  rw [hder.deriv]
  field_simp
  ring

/-- The derivative of the exponent's magnitude (t1/g)/(t + t0/g²) with respect to the gap-width factor g, taken at g = 1 and divided by the magnitude t1/(t + t0) there, is (t0 − t)/(t0 + t). -/
theorem relative_derivative_of_exponent_magnitude_wrt_gap_width_factor (t t1 t0 : ℝ) (ht : 0 < t) (ht1 : 0 < t1) (ht0 : 0 < t0) :
    deriv (fun g ↦ t1 / g / (t + t0 / g ^ 2)) 1 / (t1 / (t + t0)) = (t0 - t) / (t0 + t) := by
  have hder : HasDerivAt (fun g ↦ t1 / g / (t + t0 / g ^ 2)) _ 1 :=
    ((hasDerivAt_const _ t1).fun_div (hasDerivAt_id' _) (by positivity)).fun_div (((hasDerivAt_const _ t0).fun_div ((hasDerivAt_id' _).fun_pow 2) (by positivity)).const_add t) (by positivity)
  rw [hder.deriv]
  field_simp
  ring

end ElectronTunnellingBetweenMetalGrainsUnder
